import Mathlib

/-!
# GeO loss from a GeO₂ film under oxygen pressure

A GeO₂ surface stays in equilibrium with an ideal gas through GeO₂(s) ⇌ GeO(g) + ½ O₂(g). Dilute GeO diffuses without reacting across a gas layer of fixed thickness w. In steady state its partial pressure falls linearly with the distance z from the surface, reaching zero at z = w.

P is the total pressure divided by 1 bar, and y is the O₂ mole fraction (1 in pure O₂). q is the equilibrium GeO pressure under 1 bar of O₂, so mass action gives the surface GeO pressure q/√(yP). D is the GeO diffusivity at 1 bar total pressure; the actual diffusivity is D/P, assumed independent of gas composition. th is the thermal energy k_B·T. By Fick's law, the GeO number flux is −(D/P)/th times the derivative of the GeO pressure with respect to z.
-/

open Real

namespace GeoLossFromAGeoFilm

/-- In pure O₂, Fick's law applied to the linear GeO pressure profile (q/√P)(1 − z/w) gives the flux D·q/(w·th·P^(3/2)), independent of z. -/
theorem geo_flux_in_pure_oxygen (P q D w th z : ℝ) (hP : 0 < P) (hq : 0 < q) (hD : 0 < D) (hw : 0 < w) (hth : 0 < th)
    (hz : 0 < z) :
    (-(D / P)) / th * deriv (fun z ↦ q / √P * (1 - z / w)) z = D * q / (w * th * (√P) ^ 3) := by
  have hder : HasDerivAt (fun z ↦ q / √P * (1 - z / w)) _ z :=
    (((hasDerivAt_id' _).div_const w).const_sub 1).const_mul (q / √P)
  rw [hder.deriv]
  grind

/-- At O₂ mole fraction y, Fick's law applied to the linear GeO pressure profile (q/√(yP))(1 − z/w) gives the flux D·q/(w·th·P·√(yP)). It is inversely proportional to the total pressure and to the square root of the O₂ partial pressure. -/
theorem geo_flux_at_oxygen_mole_fraction (P q D w th z y : ℝ) (hP : 0 < P) (hq : 0 < q) (hD : 0 < D) (hw : 0 < w) (hth : 0 < th)
    (hz : 0 < z) (hy : 0 < y) :
    (-(D / P)) / th * deriv (fun z ↦ q / √(y * P) * (1 - z / w)) z = D * q / (w * th * P * √(y * P)) := by
  have hder : HasDerivAt (fun z ↦ q / √(y * P) * (1 - z / w)) _ z :=
    (((hasDerivAt_id' _).div_const w).const_sub 1).const_mul (q / √(y * P))
  rw [hder.deriv]
  ring

/-- The flux in pure O₂, J = D·q/(w·th·P·√P), satisfies P·d(ln J)/dP = −3/2 at fixed D, q, w and th. -/
theorem geo_flux_pressure_exponent_in_pure_oxygen (P q D w th : ℝ) (hP : 0 < P) (hq : 0 < q) (hD : 0 < D) (hw : 0 < w) (hth : 0 < th) :
    P * deriv (fun P ↦ log (D * q / (w * th * P * √P))) P = (-3) / 2 := by
  have hder : HasDerivAt (fun P ↦ log (D * q / (w * th * P * √P))) _ P :=
    ((hasDerivAt_const _ (D * q)).fun_div (((hasDerivAt_id' _).const_mul (w * th)).fun_mul ((hasDerivAt_id' _).sqrt (by positivity))) (by positivity)).log (by positivity)
  rw [hder.deriv]
  field_simp
  rw [Real.sq_sqrt (by positivity)]
  ring

end GeoLossFromAGeoFilm
